import Mathlib

/-!
# Spaces and centre distances in self-aligned double patterning

Long parallel mandrels with vertical walls repeat with a fixed pitch on a flat floor. A spacer stands against each of the two walls of every mandrel, and a gap stays open between the spacers of neighbouring mandrels. The mandrels are then removed and the spacers remain as lines, two per period. All widths are taken at the foot of the lines, where every line has the same width.

M is the width of a mandrel, t is the width of a line, and P is the pitch of the mandrels, that is, the length of one full period. The space left by a mandrel has width M, and the other space in the period has width P − M − 2t.
-/

open Real

namespace SpacesAndCentreDistancesInSelf

/-- The space where the mandrel stood minus the other space in the period equals 2M + 2t − P. -/
theorem difference_of_neighbouring_spaces (t P M : ℝ) (ht : 0 < t) (hP : 0 < P) (hM : 0 < M) :
    M - (P - M - 2 * t) = 2 * M + 2 * t - P := by
  ring

/-- The centre-to-centre distance of the two lines on either side of a removed mandrel, minus the centre-to-centre distance across the other space, equals 2M + 2t − P. -/
theorem difference_of_line_centre_distances (t P M : ℝ) (ht : 0 < t) (hP : 0 < P) (hM : 0 < M) :
    M + t / 2 + t / 2 - (P - t / 2 - (M + t / 2)) = 2 * M + 2 * t - P := by
  ring

end SpacesAndCentreDistancesInSelf
